import Mathlib

/-!
# Arsenic poisoning of germane growth: reaction order and activation energy

Germane and arsine each adsorb on two free neighbouring sites of a Ge(100) surface, and arsenic leaves in pairs as As₂. Adatoms are randomly distributed; hydrogen coverage and arsenic burial are negligible. The steady state is taken as a premise: arsenic coverage b/(1 + b) and growth rate relative to arsine-free growth 1/(1 + b)², with b = √(S·f/(2·k·N)). Here f is the arsine flux, S its sticking probability on the clean surface, N the number of sites per area and k the number of pair desorption events per site and time at full coverage.

In the first theorem q = 2·k·N/S, so b = √(f/q). In the second, k = ν·exp(−y·W) with constant ν, where y is the inverse thermal energy 1/(k_B·T) and W the pair desorption energy. Then b = B·exp(y·W/2), with B = √(S·f/(2·ν·N)) held fixed.
-/

open Real

namespace ArsenicPoisoningOfGermaneGrowthReaction

/-- The local reaction order of the relative growth rate in the arsine flux equals minus the steady-state arsenic coverage. -/
theorem arsine_reaction_order_eq_neg_arsenic_coverage (f q : ℝ) (hf : 0 < f) (hq : 0 < q) :
    f * deriv (fun f ↦ log (1 / (1 + √(f / q)) ^ 2)) f = (-√(f / q)) / (1 + √(f / q)) := by
  have hder : HasDerivAt (fun f ↦ log (1 / (1 + √(f / q)) ^ 2)) _ f :=
    ((hasDerivAt_const _ 1).fun_div (((((hasDerivAt_id' _).div_const q).sqrt (by positivity)).const_add 1).fun_pow 2) (by positivity)).log (by positivity)
  rw [hder.deriv]
  grind

/-- The contribution of arsenic poisoning to the apparent activation energy of growth, the negative derivative of the logarithm of the relative growth rate with respect to inverse thermal energy, equals the pair desorption energy times the steady-state arsenic coverage. -/
theorem poisoning_activation_energy_eq_desorption_energy_mul_coverage (y B W : ℝ) (hy : 0 < y) (hB : 0 < B) (hW : 0 < W) :
    -deriv (fun y ↦ log (1 / (1 + B * exp (y * W / 2)) ^ 2)) y = W * B * exp (y * W / 2) / (1 + B * exp (y * W / 2)) := by
  have hder : HasDerivAt (fun y ↦ log (1 / (1 + B * exp (y * W / 2)) ^ 2)) _ y :=
    ((hasDerivAt_const _ 1).fun_div ((((((hasDerivAt_id' _).mul_const W).div_const 2).exp.const_mul B).const_add 1).fun_pow 2) (by positivity)).log (by positivity)
  rw [hder.deriv]
  field_simp
  ring

end ArsenicPoisoningOfGermaneGrowthReaction
